import Mathlib

/-!
# Gap ratio and choice of reference energy in the folded-spectrum method

The folded-spectrum method finds the level E₁ of a Hermitian Hamiltonian H nearest a reference energy s as the lowest state of (H − s)², whose eigenvalues are the squared distances of the levels from s. The symbols a, b and w are the distances from s to the nearest, second-nearest and farthest level. The linear map x(λ) = (w² + b² − 2λ)/(w² − b²) sends the interval [b², w²] of unwanted eigenvalues onto [−1, 1]. The gap ratio is γ = (b² − a²)/(w² − b²).

The neighbours of the wanted level lie at E₁ − Dm and E₁ + Dp, with Dm and Dp positive, and tau = s − E₁ is the offset of the reference energy. The folded gap to a neighbour is its squared distance from s minus tau², the squared distance of the wanted level.
-/

open Real

namespace GapRatioAndChoiceOfReference

/-- For positive distances a, b, w with w² ≠ b², the map x sends the wanted folded eigenvalue a² to 1 + 2γ. -/
theorem wanted_eigenvalue_maps_to_one_add_twice_gap_ratio (a b w : ℝ) (ha : 0 < a) (hb : 0 < b) (hw : 0 < w) (hne : w ^ 2 - b ^ 2 ≠ 0) :
    (w ^ 2 + b ^ 2 - 2 * a ^ 2) / (w ^ 2 - b ^ 2) = 1 + 2 * (b ^ 2 - a ^ 2) / (w ^ 2 - b ^ 2) := by
  field_simp
  ring

/-- For a reference energy lying tau > 0 above the wanted level, the folded gap to the lower neighbour, (Dm + tau)² − tau², equals Dm(Dm + 2 tau). -/
theorem folded_gap_to_lower_neighbour (tau Dm : ℝ) (htau : 0 < tau) (hDm : 0 < Dm) :
    (Dm + tau) ^ 2 - tau ^ 2 = Dm * (Dm + 2 * tau) := by
  ring

/-- For a reference energy lying tau > 0 above the wanted level, the folded gap to the upper neighbour, (Dp − tau)² − tau², equals Dp(Dp − 2 tau). -/
theorem folded_gap_to_upper_neighbour (tau Dp : ℝ) (htau : 0 < tau) (hDp : 0 < Dp) :
    (Dp - tau) ^ 2 - tau ^ 2 = Dp * (Dp - 2 * tau) := by
  ring

/-- With the reference energy midway between the two neighbours, tau = (Dp − Dm)/2, the expression Dm(Dm + 2 tau) for the folded gap to the lower neighbour equals Dp·Dm. -/
theorem lower_folded_gap_at_midpoint_eq_product_of_spacings (Dm Dp : ℝ) (hDm : 0 < Dm) (hDp : 0 < Dp) :
    Dm * (Dm + 2 * ((Dp - Dm) / 2)) = Dp * Dm := by
  ring

/-- With the reference energy midway between the two neighbours, tau = (Dp − Dm)/2, the expression Dp(Dp − 2 tau) for the folded gap to the upper neighbour equals Dp·Dm. -/
theorem upper_folded_gap_at_midpoint_eq_product_of_spacings (Dm Dp : ℝ) (hDm : 0 < Dm) (hDp : 0 < Dp) :
    Dp * (Dp - 2 * ((Dp - Dm) / 2)) = Dp * Dm := by
  ring

end GapRatioAndChoiceOfReference
